import Mathlib

/-!
# Desorption with two competing channels: temperature slope of the fraction etched

Identical, independent surface sites, each an atom with a bound reagent, are emptied by one of two first-order channels starting from the same state: the reagent leaves with the atom (product channel p, etching) or alone (reagent channel r). Nothing returns, and emptied sites are inert. The rate constants are k_j = ν_j exp(−E_j/(k_B T)), with temperature-independent barriers E_j and prefactors ν_j.

In the theorems, th is the thermal energy k_B T, de is the barrier difference E_p − E_r, and ell is ln(ν_p/ν_r); all three are taken positive. At constant temperature, the fraction of emptied sites that has been etched is f = k_p/(k_p + k_r) = 1/(1 + exp(de/th − ell)). The theorems take this expression as given. The rate constants are equal at the inversion temperature T*, where th = k_B T* = de/ell. Derivatives are with respect to th, so they equal (1/k_B) df/dT.
-/

open Real

namespace DesorptionWithTwoCompetingChannelsTemperature

/-- For positive th, de and ell, the derivative of the fraction etched f with respect to the thermal energy th = k_B T equals f(1 − f)·de/th². -/
theorem fraction_etched_deriv_thermal_energy (th de ell : ℝ) (hth : 0 < th) (hde : 0 < de) (hell : 0 < ell) :
    deriv (fun th ↦ 1 / (1 + exp (de / th - ell))) th = 1 / (1 + exp (de / th - ell)) * (1 - 1 / (1 + exp (de / th - ell))) * de / th ^ 2 := by
  have hder : HasDerivAt (fun th ↦ 1 / (1 + exp (de / th - ell))) _ th :=
    (hasDerivAt_const _ 1).fun_div ((((hasDerivAt_const _ de).fun_div (hasDerivAt_id' _) (by positivity)).sub_const ell).exp.const_add 1) (by positivity)
  rw [hder.deriv]
  field_simp
  ring

/-- For positive de and ell, the derivative of the fraction etched with respect to the thermal energy, taken at the inversion point th = de/ell = k_B T*, equals ell/(4 k_B T*). -/
theorem fraction_etched_slope_at_inversion (de ell : ℝ) (hde : 0 < de) (hell : 0 < ell) :
    deriv (fun th ↦ 1 / (1 + exp (de / th - ell))) (de / ell) = ell / (4 * (de / ell)) := by
  have hder : HasDerivAt (fun th ↦ 1 / (1 + exp (de / th - ell))) _ (de / ell) :=
    (hasDerivAt_const _ 1).fun_div ((((hasDerivAt_const _ de).fun_div (hasDerivAt_id' _) (by positivity)).sub_const ell).exp.const_add 1) (by positivity)
  rw [hder.deriv]
  simp only [Real.exp_add, Real.exp_sub, Real.exp_neg]
  field_simp
  ring

end DesorptionWithTwoCompetingChannelsTemperature
